import Mathlib

/-!
# Vapour profile and flux in the capillary of a WO₂(OH)₂ transpiration measurement

Steam passing over WO₃ takes up WO₂(OH)₂ vapour and leaves the saturator through a capillary of length L. Transport is steady and one-dimensional, at uniform temperature and pressure, with a flat velocity profile of speed u. The vapour is dilute, has a constant diffusion coefficient D and is not exchanged with the wall. Its concentration c is the saturation value c_eq at the inlet and zero at the far end; its flux is J = u·c − D·dc/dx, where x is the distance from the inlet.

The theorems concern the profile (1 − exp(−u(L − x)/D)) / (1 − exp(−uL/D)) for the relative concentration c/c_eq; prof is its value at x. The ratio uL/D is the Péclet number. Throughout, u, D and L are positive and the denominator 1 − exp(−uL/D) is assumed nonzero.
-/

open Real

namespace VapourProfileAndFluxInThe

/-- At the inlet, x = 0, the relative concentration profile equals 1, the value for saturation. -/
theorem profile_eq_one_at_inlet (u D L : ℝ) (hu : 0 < u) (hD : 0 < D) (hL : 0 < L) (hne : 1 - exp ((-u) * L / D) ≠ 0) :
    (1 - exp ((-u) * (L - 0) / D)) / (1 - exp ((-u) * L / D)) = 1 := by
  grind

/-- At the far end of the capillary, x = L, the relative concentration profile equals 0. -/
theorem profile_eq_zero_at_far_end (u D L : ℝ) (hu : 0 < u) (hD : 0 < D) (hL : 0 < L) (hne : 1 - exp ((-u) * L / D) ≠ 0) :
    (1 - exp ((-u) * (L - L) / D)) / (1 - exp ((-u) * L / D)) = 0 := by
  norm_num

/-- At any x > 0, the convective plus diffusive flux of the profile, in units of c_eq, is u·prof − D·d(prof)/dx = u / (1 − exp(−uL/D)), independent of x. -/
theorem profile_carries_constant_flux (x u D L prof : ℝ) (hx : 0 < x) (hu : 0 < u) (hD : 0 < D) (hL : 0 < L)
    (hne : 1 - exp ((-u) * L / D) ≠ 0)
    (eprof : prof = (1 - exp ((-u) * (L - x) / D)) / (1 - exp ((-u) * L / D))) :
    u * prof - D * deriv (fun x ↦ (1 - exp ((-u) * (L - x) / D)) / (1 - exp ((-u) * L / D))) x = u / (1 - exp ((-u) * L / D)) := by
  subst eprof
  have hder : HasDerivAt (fun x ↦ (1 - exp ((-u) * (L - x) / D)) / (1 - exp ((-u) * L / D))) _ x :=
    (((((hasDerivAt_id' _).const_sub L).const_mul (-u)).div_const D).exp.const_sub 1).div_const (1 - exp ((-u) * L / D))
  rw [hder.deriv]
  field_simp
  ring

end VapourProfileAndFluxInThe
